import Mathlib

/-!
# A model mobility law for a p-channel transistor: reciprocal form and an antiderivative of the conductance

In a long p-channel transistor in strong inversion, the hole charge per area is Q = C_ox·w, where C_ox is the oxide capacitance per area and w is the local gate overdrive. At finite drain bias, w varies along the channel. The drain current is proportional to the integral over w of g = w·μ, where μ is the local mobility and C_ox·g is the sheet conductance.

The mobility is assumed to follow the model law μ = μ_p·3x/(2 + x³), which has its maximum μ_p at the overdrive u_p. In the theorems, x = w/u_p > 0 is the reduced overdrive, mf = μ/μ_p is the reduced mobility, and Gf = g/(μ_p·u_p) = 3x²/(2 + x³) is the reduced sheet conductance. The expressions for mf and Gf are hypotheses, and log is the natural logarithm.
-/

open Real

namespace AModelMobilityLawForA

/-- For x > 0, the reduced mobility mf = 3x/(2 + x³) has the reciprocal (2/x + x²)/3, the sum of a term inversely proportional to the reduced overdrive and a term proportional to its square. -/
theorem reciprocal_model_mobility_is_sum_of_two_terms (x mf : ℝ) (hx : 0 < x) (emf : mf = 3 * x / (2 + x ^ 3)) :
    1 / mf = (2 / x + x ^ 2) / 3 := by
  subst emf
  field_simp

/-- For x > 0, the derivative of ln(2 + x³) with respect to the reduced overdrive x equals the model's reduced sheet conductance Gf = 3x²/(2 + x³). -/
theorem deriv_log_eq_reduced_sheet_conductance (x Gf : ℝ) (hx : 0 < x) (eGf : Gf = 3 * x ^ 2 / (2 + x ^ 3)) :
    deriv (fun x ↦ log (2 + x ^ 3)) x = Gf := by
  subst eGf
  have hder : HasDerivAt (fun x ↦ log (2 + x ^ 3)) _ x :=
    (((hasDerivAt_id' _).fun_pow 3).const_add 2).log (by positivity)
  rw [hder.deriv]
  ring

end AModelMobilityLawForA
